import Mathlib

/-!
# Fractional exclusion statistics: slope of the semion occupation and the duality g ↔ 1/g

Particles obeying fractional exclusion statistics with exclusion parameter g > 0 occupy a large group of states of energy ε at temperature T and chemical potential μ. The dimensionless energy is x = (ε − μ)/kT, where k is Boltzmann's constant. Maximising the entropy gives the mean occupation per state n = 1/(w + g), where w > 0 solves w^g (1 + w)^(1−g) = eˣ. For semions (g = 1/2) the occupation, written ns, is 1/√(1/4 + e^(2x)). In the grand-canonical ensemble, −dn/dx is the variance of the particle number per state. Replacing w by 1/w, g by 1/g and x by −x/g preserves the equation for w, so the dual system has occupation 1/(1/w + 1/g). These facts are taken as premises.
-/

open Real

namespace FractionalExclusionStatisticsSlopeOfThe

/-- For the semion occupation ns = 1/√(1/4 + e^(2x)), minus its derivative with respect to x equals ns (1 − ns/2)(1 + ns/2). -/
theorem neg_deriv_semion_occupation (x ns : ℝ) (ens : ns = 1 / √(1 / 4 + exp (2 * x))) :
    -deriv (fun x ↦ 1 / √(1 / 4 + exp (2 * x))) x = ns * (1 - ns / 2) * (1 + ns / 2) := by
  subst ens
  have hder : HasDerivAt (fun x ↦ 1 / √(1 / 4 + exp (2 * x))) _ x :=
    (hasDerivAt_const _ 1).fun_div ((((hasDerivAt_id' _).const_mul 2).exp.const_add (1 / 4)).sqrt (by positivity)) (by positivity)
  rw [hder.deriv]
  grind

/-- For positive g and w, g times the occupation 1/(w + g) plus 1/g times the dual occupation 1/(1/w + 1/g) equals 1. -/
theorem weighted_dual_occupations_sum_to_one (g w : ℝ) (hg : 0 < g) (hw : 0 < w) :
    g / (w + g) + 1 / g / (1 / w + 1 / g) = 1 := by
  field_simp
  ring

end FractionalExclusionStatisticsSlopeOfThe
